import Mathlib

/-!
# Kinetic energy of non-interacting electrons filling Coulomb shells

Non-interacting, non-relativistic electrons fill the shells of a point nucleus of charge Z (ensemble ground state, Hartree units). Shell k holds 2k² electrons, each with energy −Z²/(2k²) and kinetic energy Z²/(2k²). With k−1 shells full and the fraction d+1/2 of shell k filled, the mean electron number is Nkd = (k−1)k(2k−1)/3 + 2k²(d+1/2). Put x = (3·Nkd/2)^(1/3).

At chemical potential −Z²/(2t²) the grand potential is −Z²S(t), where S(t) = 2t/3−1/2−b₂/t+b₃/(3t²), b₂ = τ²−τ+1/6, b₃ = τ³−3τ²/2+τ/2, and τ is the fractional part of t. The total kinetic energy is Z²G(k), where G(t) = S(t)+x³/(3t²).

For a bound state of energy −q²/2, a momentum vector P of magnitude p is projected stereographically to ξ = (2qP, q²−p²)/(p²+q²) on the unit sphere in four dimensions. A second momentum P′, of magnitude pp, has image ξ′; ct is the cosine of the angle between P and P′.
-/

open Real

namespace KineticEnergyOfNonInteractingElectrons

/-- When shell k is filled to the fraction d + 1/2 above full lower shells, 3/2 times the electron number equals k³ + k/2 + 3k²d. -/
theorem electron_number_in_shell_index_and_filling (d k Nkd : ℝ) (hk : 0 < k)
    (eNkd : Nkd = (k - 1) * k * (2 * k - 1) / 3 + 2 * k ^ 2 * (d + 1 / 2)) :
    3 * Nkd / 2 = k ^ 3 + k / 2 + 3 * k ^ 2 * d := by
  subst eNkd
  ring

/-- In terms of s = k + d, 3/2 times the electron number equals the cubic s³ + (1/2 − 3d²)s + 2d(d² − 1/4). -/
theorem electron_number_as_cubic_in_shifted_shell_index (d k Nkd : ℝ) (hk : 0 < k)
    (eNkd : Nkd = (k - 1) * k * (2 * k - 1) / 3 + 2 * k ^ 2 * (d + 1 / 2)) :
    3 * Nkd / 2 = (k + d) ^ 3 + (1 / 2 - 3 * d ^ 2) * (k + d) + 2 * d * (d ^ 2 - 1 / 4) := by
  subst eNkd
  ring

/-- The squared chord 2 − 2ξ·ξ′ between the stereographic images of two momenta equals 4q²|P − P′|²/((p² + q²)(pp² + q²)). Both sides are written out in the magnitudes p, pp and the cosine ct. -/
theorem stereographic_chord_length_squared (q p pp ct : ℝ) (hq : 0 < q) (hp : 0 < p) (hpp : 0 < pp) :
    2 - 2 * (4 * q ^ 2 * p * pp * ct + (q ^ 2 - p ^ 2) * (q ^ 2 - pp ^ 2)) / ((p ^ 2 + q ^ 2) * (pp ^ 2 + q ^ 2)) = 4 * q ^ 2 * (p ^ 2 + pp ^ 2 - 2 * p * pp * ct) / ((p ^ 2 + q ^ 2) * (pp ^ 2 + q ^ 2)) := by
  field_simp
  ring

/-- At t = k, with the fractional part τ set to 0, the expression G(k) = S(k) + Nkd/(2k²) for the kinetic energy in units of Z² equals k − 1/2 + d. -/
theorem legendre_function_at_shell_index_linear_in_filling (d k Nkd : ℝ) (hk : 0 < k) (hne : k + 0 ≠ 0) (hne1 : 3 * (k + 0) ^ 2 ≠ 0)
    (eNkd : Nkd = (k - 1) * k * (2 * k - 1) / 3 + 2 * k ^ 2 * (d + 1 / 2)) :
    2 * (k + 0) / 3 - 1 / 2 - (0 ^ 2 - 0 + 1 / 6) / (k + 0) + (0 ^ 3 - 3 * 0 ^ 2 / 2 + 0 / 2) / (3 * (k + 0) ^ 2) + Nkd / (2 * k ^ 2) = k - 1 / 2 + d := by
  subst eNkd
  field_simp
  ring

/-- For positive x and t, the terms 2t/3 + x³/(3t²) of G(t) equal x plus (x − t)²(2t + x)/(3t²). -/
theorem smooth_legendre_terms_as_leading_term_plus_square (x t : ℝ) (hx : 0 < x) (ht : 0 < t) :
    2 * t / 3 + x ^ 3 / (3 * t ^ 2) = x + (x - t) ^ 2 * (2 * t + x) / (3 * t ^ 2) := by
  field_simp
  ring

/-- In units of Z², the kinetic energy per added electron in shell k + 1 minus that in shell k equals −(2k + 1)/(2k²(k + 1)²). -/
theorem kinetic_energy_slope_jump_at_shell_closure (k : ℝ) (hk : 0 < k) :
    1 / (2 * (k + 1) ^ 2) - 1 / (2 * k ^ 2) = (-(2 * k + 1)) / (2 * k ^ 2 * (k + 1) ^ 2) := by
  field_simp
  ring

end KineticEnergyOfNonInteractingElectrons
